import Mathlib

/-!
# Thermal stresses in a circular line bonded to an infinite matrix

A long line of circular cross-section, radius a, is bonded to an infinite matrix. Both are isotropic and linearly elastic, strains are small, and both cool from a stress-free state. The matrix fixes the axial strain of the line. Tension is positive.

lam and G are the Lamé constants of the line (G is its shear modulus); Gm and Bm are the shear and bulk moduli of the matrix. The mismatch strain ep is the free thermal contraction of the line minus that of the matrix. st and sz are the transverse and axial stresses in the line. The transverse strain of the line, measured from the freely contracted matrix, is x in general and et = −st/(2·Gm) in equilibrium. sr is the radial stress in the matrix at distance r from the axis. sw is the incorrect transverse stress obtained by putting Bm for Gm in this wall relation.
-/

open Real

namespace ThermalStressesInACircularLine

/-- The radial stress in the matrix, −2·Gm·x·a²/r², has the derivative −2·sr/r with respect to the distance r from the axis. -/
theorem deriv_matrix_radial_stress_eq_neg_two_mul_stress_div_radius (Gm r a x sr : ℝ) (hGm : 0 < Gm) (hr : 0 < r) (ha : 0 < a)
    (esr : sr = (-2) * Gm * x * a ^ 2 / r ^ 2) :
    deriv (fun r ↦ (-2) * Gm * x * a ^ 2 / r ^ 2) r = (-2) * sr / r := by
  subst esr
  have hder : HasDerivAt (fun r ↦ (-2) * Gm * x * a ^ 2 / r ^ 2) _ r :=
    (hasDerivAt_const _ ((-2) * Gm * x * a ^ 2)).fun_div ((hasDerivAt_id' _).fun_pow 2) (by positivity)
  rw [hder.deriv]
  field_simp
  ring

/-- The mean stress in the line, (2·st + sz)/3, equals the line's bulk modulus lam + 2·G/3 times its elastic volume strain 3·ep − st/Gm. -/
theorem mean_line_stress_eq_bulk_modulus_mul_volume_strain (lam G Gm ep st sz : ℝ) (hlam : 0 < lam) (hG : 0 < G) (hGm : 0 < Gm) (hep : 0 < ep)
    (est : st = (3 * lam + 2 * G) * ep * Gm / (Gm + lam + G))
    (esz : sz = (3 * lam + 2 * G) * ep - lam * st / Gm) :
    (2 * st + sz) / 3 = (lam + 2 * G / 3) * (3 * ep - st / Gm) := by
  subst esz est
  field_simp
  ring

/-- The axial stress in the line exceeds the transverse stress by G/Gm times the transverse stress. -/
theorem axial_sub_transverse_stress_eq_shear_ratio_mul_transverse_stress (lam G Gm ep st sz : ℝ) (hlam : 0 < lam) (hG : 0 < G) (hGm : 0 < Gm) (hep : 0 < ep)
    (est : st = (3 * lam + 2 * G) * ep * Gm / (Gm + lam + G))
    (esz : sz = (3 * lam + 2 * G) * ep - lam * st / Gm) :
    sz - st = G * st / Gm := by
  subst esz est
  field_simp
  ring

/-- The derivative of the line's elastic energy per unit length with respect to the transverse strain, taken at et, is 2π·a²·st. -/
theorem deriv_line_energy_eq_mul_transverse_stress (lam G Gm ep a st et : ℝ) (hlam : 0 < lam) (hG : 0 < G) (hGm : 0 < Gm) (hep : 0 < ep)
    (ha : 0 < a) (est : st = (3 * lam + 2 * G) * ep * Gm / (Gm + lam + G))
    (eet : et = (-st) / (2 * Gm)) :
    deriv (fun x ↦ π * a ^ 2 * (lam / 2 * (2 * x + 3 * ep) ^ 2 + G * (2 * (x + ep) ^ 2 + ep ^ 2))) et = 2 * π * a ^ 2 * st := by
  subst eet est
  have hder : HasDerivAt (fun x ↦ π * a ^ 2 * (lam / 2 * (2 * x + 3 * ep) ^ 2 + G * (2 * (x + ep) ^ 2 + ep ^ 2))) _ ((-((3 * lam + 2 * G) * ep * Gm / (Gm + lam + G))) / (2 * Gm)) :=
    ((((((hasDerivAt_id' _).const_mul 2).add_const (3 * ep)).fun_pow 2).const_mul (lam / 2)).fun_add ((((((hasDerivAt_id' _).add_const ep).fun_pow 2).const_mul 2).add_const (ep ^ 2)).const_mul G)).const_mul (π * a ^ 2)
  rw [hder.deriv]
  grind

/-- The derivative of the matrix's elastic energy per unit length, 2π·a²·Gm·x², with respect to the transverse strain x of the line, taken at et, is −2π·a²·st. -/
theorem deriv_matrix_energy_eq_neg_mul_transverse_stress (lam G Gm ep a st et : ℝ) (hlam : 0 < lam) (hG : 0 < G) (hGm : 0 < Gm) (hep : 0 < ep)
    (ha : 0 < a) (est : st = (3 * lam + 2 * G) * ep * Gm / (Gm + lam + G))
    (eet : et = (-st) / (2 * Gm)) :
    deriv (fun x ↦ 2 * π * a ^ 2 * Gm * x ^ 2) et = (-2) * π * a ^ 2 * st := by
  subst eet est
  have hder : HasDerivAt (fun x ↦ 2 * π * a ^ 2 * Gm * x ^ 2) _ ((-((3 * lam + 2 * G) * ep * Gm / (Gm + lam + G))) / (2 * Gm)) :=
    ((hasDerivAt_id' _).fun_pow 2).const_mul (2 * π * a ^ 2 * Gm)
  rw [hder.deriv]
  grind

/-- The ratio of the incorrect transverse stress sw to the correct one st is 1 + (Bm − Gm)·(lam + G)/(Gm·(Bm + lam + G)). -/
theorem incorrect_div_correct_transverse_stress_eq (lam G Gm Bm ep st sw : ℝ) (hlam : 0 < lam) (hG : 0 < G) (hGm : 0 < Gm) (hBm : 0 < Bm)
    (hep : 0 < ep) (est : st = (3 * lam + 2 * G) * ep * Gm / (Gm + lam + G))
    (esw : sw = (3 * lam + 2 * G) * ep * Bm / (Bm + lam + G)) :
    sw / st = 1 + (Bm - Gm) * (lam + G) / (Gm * (Bm + lam + G)) := by
  subst esw est
  field_simp
  ring

end ThermalStressesInACircularLine
